import Mathlib

/-!
# Weak-coupling steps for the near-end noise of a twisted pair

Two identical differential pairs, with series impedance z and shunt admittance y per unit length, are coupled by mutual terms z_m and y_m. Twisting one pair reverses the coupling's sign after each segment of length d. The sum and difference modes each see a coupling sign σ = ±1 per segment.

Here k1 = z_m/z, k2 = y_m/y, kap = (k1 + k2)/2, and ep is a factor scaling both couplings. For σ = +1, a mode's characteristic impedance relative to the uncoupled value Z₀ is √((1 + ep·k1)/(1 − ep·k2)).

Write a mode's impedance towards the far end as Z₀(1 + u). To first order in the coupling, passing one segment towards the driver maps u to qs·u + (1 − qs)·σ·kap, where qs = exp(−2d√(zy)) is the round-trip factor. The symbol us is u at the far edge of a two-segment period. The theorems take these generally complex quantities as real.
-/

open Real

namespace WeakCouplingStepsForTheNear

/-- For positive k1 and k2, the relative characteristic impedance √((1 + ep·k1)/(1 − ep·k2)) has derivative (k1 + k2)/2 with respect to ep at ep = 0. -/
theorem relative_mode_impedance_slope_at_zero_coupling (k1 k2 : ℝ) (hk1 : 0 < k1) (hk2 : 0 < k2) (hne : 1 - 0 * k2 ≠ 0) :
    deriv (fun ep ↦ √((1 + ep * k1) / (1 - ep * k2))) 0 = (k1 + k2) / 2 := by
  have hder : HasDerivAt (fun ep ↦ √((1 + ep * k1) / (1 - ep * k2))) _ 0 :=
    ((((hasDerivAt_id' _).mul_const k1).const_add 1).fun_div (((hasDerivAt_id' _).mul_const k2).const_sub 1) (by positivity)).sqrt (by positivity)
  rw [hder.deriv]
  norm_num

/-- For positive qs, kap and us, applying the first-order step with σ = −1 and then the one with σ = +1 takes the relative impedance mismatch us to qs²·us + (1 − qs)²·kap. -/
theorem impedance_mismatch_map_over_one_twist_period (qs kap us : ℝ) (hqs : 0 < qs) (hkap : 0 < kap) (hus : 0 < us) :
    qs * (qs * us - (1 - qs) * kap) + (1 - qs) * kap = qs ^ 2 * us + (1 - qs) ^ 2 * kap := by
  ring

end WeakCouplingStepsForTheNear
